import Mathlib

/-!
# Mean height of a patterned electrodeposit and errors in the open area

Metal is plated without voids into the openings of an insulating resist with vertical walls. All the current enters through the openings, and the molar volume is uniform. By Faraday's law the mean height over the open area is ea·cur·tt·vs/(nn·far·area), where ea is the overall efficiency (useful charge over total charge), cur the constant total current, tt the plating time, vs the molar volume of the deposit, far the Faraday constant, nn the number of electrons per deposited atom and area the true total open area.

The true open area is 1 + d times the planned one. For two regions, aa and ab are the planned open areas, da and db their relative area errors, and x a common factor scaling both errors. An estimated open area is 1 + u times the true one, and hs is the target mean height.
-/

open Real

namespace MeanHeightOfAPatternedElectrodeposit

/-- The derivative of the logarithm of the mean height with respect to the open area, at fixed current, time, efficiency and molar volume, is −1/area. -/
theorem log_deriv_mean_height_wrt_open_area (cur tt ea vs far nn area : ℝ) (hcur : 0 < cur) (htt : 0 < tt) (hea : 0 < ea)
    (hvs : 0 < vs) (hfar : 0 < far) (hnn : 0 < nn) (harea : 0 < area) :
    deriv (fun area ↦ log (ea * cur * tt * vs / (nn * far * area))) area = (-1) / area := by
  have hder : HasDerivAt (fun area ↦ log (ea * cur * tt * vs / (nn * far * area))) _ area :=
    ((hasDerivAt_const _ (ea * cur * tt * vs)).fun_div ((hasDerivAt_id' _).const_mul (nn * far)) (by positivity)).log (by positivity)
  rw [hder.deriv]
  field_simp
  ring

/-- For a true open area larger than planned, the relative deviation of the mean height at fixed charge and efficiency, 1/(1 + d) − 1, equals −d plus the remainder d²/(1 + d). -/
theorem relative_height_deviation_eq_linear_add_remainder (d : ℝ) (hd : 0 < d) :
    1 / (1 + d) - 1 = (-d) + d ^ 2 / (1 + d) := by
  field_simp
  ring

/-- For two regions, the logarithm of the reciprocal total open area has a derivative with respect to x at x = 0 equal to minus the mean of the relative area errors, weighted by the planned areas. At fixed charge and efficiency, the mean height is proportional to this reciprocal. -/
theorem log_deriv_reciprocal_area_eq_neg_weighted_error (aa ab da db : ℝ) (haa : 0 < aa) (hab : 0 < ab) (hda : 0 < da) (hdb : 0 < db)
    (hne : aa * (1 + 0 * da) + ab * (1 + 0 * db) ≠ 0) :
    deriv (fun x ↦ log (1 / (aa * (1 + x * da) + ab * (1 + x * db)))) 0 = (-(aa * da + ab * db)) / (aa + ab) := by
  have hder : HasDerivAt (fun x ↦ log (1 / (aa * (1 + x * da) + ab * (1 + x * db)))) _ 0 :=
    ((hasDerivAt_const _ 1).fun_div (((((hasDerivAt_id' _).mul_const da).const_add 1).const_mul aa).fun_add ((((hasDerivAt_id' _).mul_const db).const_add 1).const_mul ab)) (by positivity)).log (by positivity)
  rw [hder.deriv]
  field_simp
  ring

/-- If the charge is calculated for the target height hs from an open area overestimated by the fraction u, the mean height on the true area is hs·(1 + u). -/
theorem mean_height_of_charge_from_overestimated_area (ea vs far nn area u hs : ℝ) (hea : 0 < ea) (hvs : 0 < vs) (hfar : 0 < far)
    (hnn : 0 < nn) (harea : 0 < area) (hu : 0 < u) (hhs : 0 < hs) :
    ea * vs / (nn * far * area) * (nn * far * area * (1 + u) * hs / (ea * vs)) = hs * (1 + u) := by
  field_simp

end MeanHeightOfAPatternedElectrodeposit
